import Mathlib

/-!
# Rim hoop stress and hoop strain in a disc with a hot rim

A thin, isotropic, linearly elastic disc of radius b, such as a silicon wafer, is in plane stress with a traction-free rim. Young's modulus ey, Poisson's ratio nu and the linear expansion coefficient al are constant. The disc is stress-free when uniformly at its centre temperature. At distance r from the centre, the temperature exceeds that value by th = d·r²/b², so the rim is hotter than the centre by d. Strains are small and tension is positive.

Equilibrium, compatibility and Hooke's law give the radial stress sr = (al·ey·d/4)(1 − r²/b²) and the hoop stress st = (al·ey·d/4)(1 − 3r²/b²); these formulas are taken as given here. The total hoop strain, elastic plus thermal, is et, measured from the stress-free state. The quantities r, b, al, ey, d and nu are assumed positive.
-/

open Real

namespace RimHoopStressAndHoopStrain

/-- At the rim, r = b, the hoop stress (al·ey·d/4)(1 − 3r²/b²) equals −al·ey·d/2, a compression for a rim hotter than the centre. -/
theorem hoop_stress_at_hot_rim (b al ey d : ℝ) (hb : 0 < b) (hal : 0 < al) (hey : 0 < ey) (hd : 0 < d) :
    al * ey * d / 4 * (1 - 3 * b ^ 2 / b ^ 2) = (-al) * ey * d / 2 := by
  field_simp
  ring

/-- For the given stresses and the parabolic temperature profile, Hooke's law with thermal expansion, et = (st − nu·sr)/ey + al·th, gives the total hoop strain et = al·d·[(1 − nu)/4 + ((1 + nu)/4)·r²/b²]. -/
theorem hoop_strain_from_thermal_stresses (r b al ey d nu sr st th et : ℝ) (hr : 0 < r) (hb : 0 < b) (hal : 0 < al) (hey : 0 < ey)
    (hd : 0 < d) (hnu : 0 < nu) (esr : sr = al * ey * d / 4 * (1 - r ^ 2 / b ^ 2))
    (est : st = al * ey * d / 4 * (1 - 3 * r ^ 2 / b ^ 2)) (eth : th = d * r ^ 2 / b ^ 2)
    (eet : et = (st - nu * sr) / ey + al * th) :
    et = al * d * ((1 - nu) / 4 + (1 + nu) / 4 * r ^ 2 / b ^ 2) := by
  subst eet eth est esr
  field_simp
  ring

end RimHoopStressAndHoopStrain
